import Mathlib

/-!
# Run-to-run EWMA control with delayed measurements

A run-to-run controller holds a response y = a + bs·u at the target Ts, where a is the run's intercept, bs the process gain and u the recipe. With model gain bm and intercept estimate h, it applies u = (Ts − h)/bm. Results arrive d runs late. The estimate is an exponentially weighted moving average (EWMA) with weight Ls: h(k+1) = (1 − Ls)·h(k) + Ls·(y(k−d) − bm·u(k−d)).

The symbols ad, ak and an are the intercepts of runs k−d, k and k+1; hd and hk are the estimates for runs k−d and k. The gain ratio is rs = bs/bm, and As = 1 − Ls. For d = 4 the loop's characteristic polynomial is P(z) = z⁵ − (1 − Ls)·z⁴ − Ls·(1 − rs). All variables in the theorems, including z, are taken real and positive.
-/

open Real

namespace RunToRunEwmaControlWith

/-- With the process law and the recipe rule inserted, the EWMA update gives the next estimate as (1 − Ls)·hk + Ls·(1 − bs/bm)·hd + Ls·(ad + (bs/bm − 1)·Ts). -/
theorem closed_loop_estimate_recurrence (Ls bs bm Ts ad hk hd : ℝ) (hLs : 0 < Ls) (hbs : 0 < bs) (hbm : 0 < bm) (hTs : 0 < Ts)
    (had : 0 < ad) (hhk : 0 < hk) (hhd : 0 < hd) :
    (1 - Ls) * hk + Ls * (ad + bs * (Ts - hd) / bm - bm * (Ts - hd) / bm) = (1 - Ls) * hk + Ls * (1 - bs / bm) * hd + Ls * (ad + (bs / bm - 1) * Ts) := by
  field_simp
  ring

/-- For a delay of four runs, the characteristic polynomial has the value Ls·rs at z = 1. -/
theorem characteristic_polynomial_at_one_for_delay_four (Ls rs : ℝ) (hLs : 0 < Ls) (hrs : 0 < rs) :
    1 ^ 5 - (1 - Ls) * 1 ^ 4 - Ls * (1 - rs) = Ls * rs := by
  ring

/-- With the estimate for run k+1 given by the update, the control errors ε = y − Ts satisfy ε(k+1) − (1 − Ls)·ε(k) − Ls·(1 − rs)·ε(k−d) = an − (1 − Ls)·ak − Ls·ad. -/
theorem control_error_recurrence (Ls Ts ak an ad hk hd rs : ℝ) (hLs : 0 < Ls) (hTs : 0 < Ts) (hak : 0 < ak) (han : 0 < an)
    (had : 0 < ad) (hhk : 0 < hk) (hhd : 0 < hd) (hrs : 0 < rs) :
    an + rs * (Ts - ((1 - Ls) * hk + Ls * (ad + (rs - 1) * (Ts - hd)))) - Ts - (1 - Ls) * (ak + rs * (Ts - hk) - Ts) - Ls * (1 - rs) * (ad + rs * (Ts - hd) - Ts) = an - (1 - Ls) * ak - Ls * ad := by
  ring

/-- For real z > 0 with z ≠ As, z times the z-derivative of z⁴·(z − As), the non-constant part of the characteristic polynomial for a delay of four runs, equals z⁴·(z − As)·(4 + z/(z − As)). -/
theorem characteristic_polynomial_derivative_for_delay_four (As z : ℝ) (hAs : 0 < As) (hz : 0 < z) (hne : z - As ≠ 0) :
    z * deriv (fun z ↦ z ^ 4 * (z - As)) z = z ^ 4 * (z - As) * (4 + z / (z - As)) := by
  have hder : HasDerivAt (fun z ↦ z ^ 4 * (z - As)) _ z :=
    ((hasDerivAt_id' _).fun_pow 4).fun_mul ((hasDerivAt_id' _).sub_const As)
  rw [hder.deriv]
  field_simp
  ring

end RunToRunEwmaControlWith
